import Mathlib

/-!
# Screened repulsion between adsorbed colloid particles and the Newton step for their blocking diameter

Palladium colloid spheres of radius p adsorb on a plane from a salt solution. Two spheres with centres a distance r ≥ 2p apart are assumed to repel with the energy U = Bs·(2p/r)·exp(−k(r − 2p)), where Bs is the contact energy, taken independent of salt concentration, and k is the inverse Debye length. An arriving particle is accepted if it overlaps no adsorbed particle and its energy with each is at most the thermal energy k_BT. For Bs ≥ k_BT, the blocking diameter s, the smallest accepted distance between centres, satisfies U(s) = k_BT. This gives ks·exp(ks) = X with X = 2kp·(Bs/k_BT)·exp(2kp), so ks is the root of w + ln w − L = 0. Here L = ln X, and w is a trial value of ks. In the theorems, log is the natural logarithm.
-/

open Real

namespace ScreenedRepulsionBetweenAdsorbedColloidParticles

/-- For positive r, p, k and Bs, the derivative of the repulsion energy U with respect to the centre distance r is −(k + 1/r)·U. -/
theorem repulsion_deriv_distance (r p k Bs : ℝ) (hr : 0 < r) (hp : 0 < p) (hk : 0 < k) (hBs : 0 < Bs) :
    deriv (fun r ↦ Bs * (2 * p / r) * exp ((-k) * (r - 2 * p))) r = (-(k + 1 / r)) * Bs * (2 * p / r) * exp ((-k) * (r - 2 * p)) := by
  have hder : HasDerivAt (fun r ↦ Bs * (2 * p / r) * exp ((-k) * (r - 2 * p))) _ r :=
    (((hasDerivAt_const _ (2 * p)).fun_div (hasDerivAt_id' _) (by positivity)).const_mul Bs).fun_mul (((hasDerivAt_id' _).sub_const (2 * p)).const_mul (-k)).exp
  rw [hder.deriv]
  ring

/-- For positive r, p, k and Bs, the derivative of the repulsion energy U with respect to the inverse Debye length k, at fixed distance, radius and contact energy, is −(r − 2p)·U. -/
theorem repulsion_deriv_inverse_debye_length (r p k Bs : ℝ) (hr : 0 < r) (hp : 0 < p) (hk : 0 < k) (hBs : 0 < Bs) :
    deriv (fun k ↦ Bs * (2 * p / r) * exp ((-k) * (r - 2 * p))) k = (-(r - 2 * p)) * Bs * (2 * p / r) * exp ((-k) * (r - 2 * p)) := by
  have hder : HasDerivAt (fun k ↦ Bs * (2 * p / r) * exp ((-k) * (r - 2 * p))) _ k :=
    ((hasDerivAt_id' _).fun_neg.mul_const (r - 2 * p)).exp.const_mul (Bs * (2 * p / r))
  rw [hder.deriv]
  ring

/-- For positive w and L, one Newton step for the function w + ln w − L, whose derivative at w is assumed nonzero, takes w to w·(1 + L − ln w)/(1 + w). -/
theorem newton_step_for_scaled_blocking_diameter (w L : ℝ) (hw : 0 < w) (hL : 0 < L) (hne : deriv (fun w ↦ w + log w - L) w ≠ 0) :
    w - (w + log w - L) / deriv (fun w ↦ w + log w - L) w = w * (1 + L - log w) / (1 + w) := by
  have hder : HasDerivAt (fun w ↦ w + log w - L) _ w :=
    ((hasDerivAt_id' _).fun_add ((hasDerivAt_id' _).log (by positivity))).sub_const L
  rw [hder.deriv]
  field_simp
  ring

end ScreenedRepulsionBetweenAdsorbedColloidParticles
